import Mathlib

/-!
# Cavity and reaction fields of an ellipsoidal solute in a dielectric

A solute fills an ellipsoidal cavity (semi-axes a1, a2, a3, volume V, vacuum permittivity) in a uniform linear dielectric of relative permittivity ep. Its rigid dipole μ is spread evenly as polarisation P = μ/V. Along one principal axis, Ad is the depolarisation factor, Dd = ep + (1−ep)·Ad, Ef the distant uniform field, pp = P/ε₀, and qsym = q/ε₀, where q·n is the solvent's induced wall charge density (n the cavity's outward normal). A wall charge density Q·n is taken to produce the interior field −Ad·Q/ε₀. The cavity field is gsym·Ef, the reaction field is fμ, and fsym = 4πε₀f; kap stands for (ep−1)/ep. For an exterior point (x, y, z), t is the confocal coordinate, defined by Σ xⱼ²/(aⱼ²+t) = 1; S2 = Σ xⱼ²/(aⱼ²+t)², and p1, p2, p3 are ∂t/∂x, ∂t/∂y, ∂t/∂z, their formulas assumed.
-/

open Real

namespace CavityAndReactionFieldsOfAn

/-- The denominator ep + (1 − ep)·Ad common to the cavity and reaction field factors equals 1 + (ep − 1)(1 − Ad). -/
theorem common_denominator_second_form (ep Ad Dd : ℝ) (hep : 0 < ep) (hAd : 0 < Ad) (eDd : Dd = ep + (1 - ep) * Ad) :
    Dd = 1 + (ep - 1) * (1 - Ad) := by
  subst eDd
  ring

/-- At a point with positive x, y, z and t, the squares of the gradient components 2xⱼ/((aⱼ² + t)·S2) of the confocal coordinate add up to 4/S2. -/
theorem confocal_coordinate_gradient_squared (a1 a2 a3 x y z t S2 p1 p2 p3 : ℝ) (ha1 : 0 < a1) (ha2 : 0 < a2) (ha3 : 0 < a3)
    (hx : 0 < x) (hy : 0 < y) (hz : 0 < z) (ht : 0 < t)
    (eS2 : S2 = x ^ 2 / (a1 ^ 2 + t) ^ 2 + y ^ 2 / (a2 ^ 2 + t) ^ 2 + z ^ 2 / (a3 ^ 2 + t) ^ 2)
    (ep1 : p1 = 2 * x / ((a1 ^ 2 + t) * S2)) (ep2 : p2 = 2 * y / ((a2 ^ 2 + t) * S2))
    (ep3 : p3 = 2 * z / ((a3 ^ 2 + t) * S2)) :
    p1 ^ 2 + p2 ^ 2 + p3 ^ 2 = 4 / S2 := by
  subst ep3 ep2 ep1 eS2
  field_simp
  ring

/-- The induced charge coefficient qsym = −(ep − 1)(Ef + (1 − Ad)·pp)/Dd satisfies the wall charge equation ep·qsym = −(ep − 1)(F + pp), where F = Ef − Ad·(qsym + pp) is the total interior field along the axis. -/
theorem induced_charge_satisfies_wall_equation (ep Ef pp Ad Dd qsym : ℝ) (hep : 0 < ep) (hEf : 0 < Ef) (hpp : 0 < pp) (hAd : 0 < Ad)
    (hne : Dd ≠ 0) (eDd : Dd = ep + (1 - ep) * Ad)
    (eqsym : qsym = (-(ep - 1)) * (Ef + (1 - Ad) * pp) / Dd) :
    ep * qsym = (-(ep - 1)) * (Ef - Ad * (qsym + pp) + pp) := by
  subst eqsym eDd
  grind

/-- With qsym = −(ep − 1)(Ef + (1 − Ad)·pp)/Dd, the distant field plus the field −Ad·qsym of the induced charge equals the cavity field gsym·Ef plus the reaction field fμ = fsym·pp·a1·a2·a3/3. Here gsym = ep/Dd and fsym = 3·Ad·(1 − Ad)(ep − 1)/(a1·a2·a3·Dd) are Scholte's factors. -/
theorem distant_plus_induced_field_eq_cavity_plus_reaction_field (a1 a2 a3 ep Ef pp Ad Dd fsym gsym qsym : ℝ) (ha1 : 0 < a1) (ha2 : 0 < a2) (ha3 : 0 < a3)
    (hep : 0 < ep) (hEf : 0 < Ef) (hpp : 0 < pp) (hAd : 0 < Ad) (hne : a1 * a2 * a3 * Dd ≠ 0)
    (hne1 : Dd ≠ 0) (eDd : Dd = ep + (1 - ep) * Ad)
    (efsym : fsym = 3 * Ad * (1 - Ad) * (ep - 1) / (a1 * a2 * a3 * Dd))
    (egsym : gsym = ep / Dd) (eqsym : qsym = (-(ep - 1)) * (Ef + (1 - Ad) * pp) / Dd) :
    Ef - Ad * qsym = gsym * Ef + fsym * pp * a1 * a2 * a3 / 3 := by
  subst eqsym egsym efsym eDd
  grind

/-- With the sphere's depolarisation factor 1/3, the cavity field factor reduces to Onsager's expression 3·ep/(2·ep + 1). -/
theorem sphere_cavity_field_factor (ep : ℝ) (hep : 0 < ep) (hne : ep + (1 - ep) * (1 / 3) ≠ 0) :
    ep / (ep + (1 - ep) * (1 / 3)) = 3 * ep / (2 * ep + 1) := by
  grind

/-- For a sphere of radius a1, with depolarisation factor 1/3, the scaled reaction field factor 4πε₀f reduces to Onsager's expression 2(ep − 1)/(a1³·(2·ep + 1)). -/
theorem sphere_reaction_field_factor (a1 ep : ℝ) (ha1 : 0 < a1) (hep : 0 < ep)
    (hne : a1 * a1 * a1 * (ep + (1 - ep) * (1 / 3)) ≠ 0) :
    3 * (1 / 3) * (1 - 1 / 3) * (ep - 1) / (a1 * a1 * a1 * (ep + (1 - ep) * (1 / 3))) = 2 * (ep - 1) / (a1 ^ 3 * (2 * ep + 1)) := by
  grind

/-- The cavity field factor ep/Dd equals 1/(1 − κ·Ad), where κ = (ep − 1)/ep. -/
theorem cavity_field_factor_in_terms_of_kappa (ep Ad Dd gsym : ℝ) (hep : 0 < ep) (hAd : 0 < Ad) (hne : Dd ≠ 0)
    (hne1 : 1 - (ep - 1) / ep * Ad ≠ 0) (eDd : Dd = ep + (1 - ep) * Ad)
    (egsym : gsym = ep / Dd) :
    gsym = 1 / (1 - (ep - 1) / ep * Ad) := by
  subst egsym eDd
  grind

/-- The volume-scaled reaction field factor ε₀Vf = fsym·a1·a2·a3/3 equals κ·Ad·(1 − Ad)/(1 − κ·Ad), where κ = (ep − 1)/ep. -/
theorem volume_scaled_reaction_factor_in_terms_of_kappa (a1 a2 a3 ep Ad Dd fsym : ℝ) (ha1 : 0 < a1) (ha2 : 0 < a2) (ha3 : 0 < a3) (hep : 0 < ep)
    (hAd : 0 < Ad) (hne : a1 * a2 * a3 * Dd ≠ 0) (hne1 : 1 - (ep - 1) / ep * Ad ≠ 0)
    (eDd : Dd = ep + (1 - ep) * Ad)
    (efsym : fsym = 3 * Ad * (1 - Ad) * (ep - 1) / (a1 * a2 * a3 * Dd)) :
    fsym * a1 * a2 * a3 / 3 = (ep - 1) / ep * Ad * (1 - Ad) / (1 - (ep - 1) / ep * Ad) := by
  subst efsym eDd
  field_simp
  ring

/-- At fixed kap, the shape-dependent part Ad·(1 − Ad)/(1 − kap·Ad) of the reaction field factor has the derivative ((1 − Ad)² − (1 − kap)·Ad²)/(1 − kap·Ad)² with respect to Ad, provided the denominator is nonzero. -/
theorem deriv_reaction_field_shape_factor (Ad kap : ℝ) (hAd : 0 < Ad) (hkap : 0 < kap) (hne : 1 - kap * Ad ≠ 0)
    (hne1 : (1 - kap * Ad) ^ 2 ≠ 0) :
    deriv (fun Ad ↦ Ad * (1 - Ad) / (1 - kap * Ad)) Ad = ((1 - Ad) ^ 2 - (1 - kap) * Ad ^ 2) / (1 - kap * Ad) ^ 2 := by
  have hder : HasDerivAt (fun Ad ↦ Ad * (1 - Ad) / (1 - kap * Ad)) _ Ad :=
    ((hasDerivAt_id' _).fun_mul ((hasDerivAt_id' _).const_sub 1)).fun_div (((hasDerivAt_id' _).const_mul kap).const_sub 1) hne
  rw [hder.deriv]
  ring

end CavityAndReactionFieldsOfAn
